# Fundamental gap and Kohn-Sham gap of the symmetric Hubbard dimer

Let $E_1, E_2, E_3$ be the lowest levels of the one-electron, two-electron singlet and three-electron blocks of the symmetric Hubbard dimer, with hopping $t>0$ and any real on-site interaction $U$. Then
$$E_1+E_3-2E_2=R-2t,\qquad R=\sqrt{U^2+16t^2}.$$
Any Kohn-Sham system with the same hopping $t$ and the density of the lowest singlet state has HOMO-LUMO gap $2t$, and the fundamental gap exceeds it exactly when $U\neq0$. In this two-site, one-orbital-per-site model, the gap of the exact Kohn-Sham system thus falls short of ionisation energy minus electron affinity by $R-4t$.

```lean
import Mathlib

open Matrix

namespace HubbardDimerGap

noncomputable section
```

## The model

A level of a real matrix $M$ is a real $\mu$ with $Mv=\mu v$ for some real $v\neq0$; "lowest" and "highest" are `IsLeast` and `IsGreatest` of this set.

```lean
/-- The energy levels of a Hamiltonian matrix: the `μ` with `M v = μ v` for some `v ≠ 0`. -/
def energyLevels {n : Type*} [Fintype n] (M : Matrix n n ℝ) : Set ℝ :=
  {μ | ∃ v : n → ℝ, v ≠ 0 ∧ M *ᵥ v = μ • v}
```

Non-interacting electrons in site potentials $v_1,v_2$ see a $2\times2$ matrix with hopping $-t$. Sites 1 and 2 are Lean indices 0 and 1.

```lean
/-- Two-site tight-binding Hamiltonian with hopping `t` and site potentials `v₁`, `v₂`. -/
def tightBinding (t v₁ v₂ : ℝ) : Matrix (Fin 2) (Fin 2) ℝ :=
  !![v₁, -t; -t, v₂]
```

One electron has zero site energy. With three electrons one site is always doubly occupied, which adds $U$ to the diagonal.

```lean
/-- One-electron block of the symmetric dimer, in the basis of the electron on site 1 or 2. -/
def oneElectronBlock (t : ℝ) : Matrix (Fin 2) (Fin 2) ℝ :=
  !![0, -t; -t, 0]

/-- Three-electron block: both up orbitals are filled and the down electron sits on site 1 or 2. -/
def threeElectronBlock (t U : ℝ) : Matrix (Fin 2) (Fin 2) ℝ :=
  !![U, -t; -t, U]
```

The singlet basis is two ionic states of energy $U$ and the covalent state $(|\!\uparrow,\downarrow\rangle-|\!\downarrow,\uparrow\rangle)/\sqrt2$ of energy $0$. Either electron can hop, and the two contributions $-t/\sqrt2$ add to $-\sqrt2\,t$.

```lean
/-- Two-electron singlet block in the basis: both electrons on site 1, one electron on each
site, both electrons on site 2. -/
def singletBlock (t U : ℝ) : Matrix (Fin 3) (Fin 3) ℝ :=
  !![U, -(Real.sqrt 2 * t), 0;
     -(Real.sqrt 2 * t), 0, -(Real.sqrt 2 * t);
     0, -(Real.sqrt 2 * t), U]
```

For singlet amplitudes $\psi_0,\psi_1,\psi_2$ the occupations are $n_1=2\psi_0^2+\psi_1^2$ and $n_2=\psi_1^2+2\psi_2^2$; a doubly occupied orbital puts $2\varphi_i^2$ on each site.

```lean
/-- Site occupations of a singlet state with amplitudes `ψ`. -/
def singletDensity (ψ : Fin 3 → ℝ) : Fin 2 → ℝ :=
  ![2 * ψ 0 ^ 2 + ψ 1 ^ 2, ψ 1 ^ 2 + 2 * ψ 2 ^ 2]

/-- Site occupations of a doubly occupied orbital `φ`. -/
def orbitalDensity (φ : Fin 2 → ℝ) : Fin 2 → ℝ :=
  ![2 * φ 0 ^ 2, 2 * φ 1 ^ 2]
```

A Kohn-Sham system keeps the hopping $t$ and has potentials whose normalised lowest orbital, doubly occupied, gives the density $n$. With two levels, the LUMO is the highest one.

```lean
/-- A Kohn-Sham system for the density `n`: the tight-binding Hamiltonian with potentials
`v₁`, `v₂` has lowest level `εH` and highest level `εL`, and the normalised orbital `φ` of
energy `εH`, doubly occupied, has density `n`. -/
structure IsKohnShamSystem (t v₁ v₂ : ℝ) (n φ : Fin 2 → ℝ) (εH εL : ℝ) : Prop where
  homo : IsLeast (energyLevels (tightBinding t v₁ v₂)) εH
  lumo : IsGreatest (energyLevels (tightBinding t v₁ v₂)) εL
  orbital : tightBinding t v₁ v₂ *ᵥ φ = εH • φ
  normalized : φ ⬝ᵥ φ = 1
  density : orbitalDensity φ = n
```

The blocks and densities are definitions, not derived from a second-quantised Hamiltonian. The triplet states are left out; that they lie at energy $0$, above $E_2$, so that $E_2$ is the full two-electron ground energy, is a physical remark this file does not prove.

## Spectra

The equation $(M-\mu)v=0$ has a solution $v\neq0$ exactly when $\det(M-\mu)=0$, which is `Matrix.exists_mulVec_eq_zero_iff`.

```lean
/-- Secular equation: `μ` is an energy level exactly when `det (M - μ) = 0`. -/
theorem mem_energyLevels_iff {n : Type*} [Fintype n] [DecidableEq n]
    (M : Matrix n n ℝ) (μ : ℝ) :
    μ ∈ energyLevels M ↔ (M - μ • (1 : Matrix n n ℝ)).det = 0 := by
  have h : ∀ v : n → ℝ, (M - μ • (1 : Matrix n n ℝ)) *ᵥ v = M *ᵥ v - μ • v := by
    intro v
    rw [Matrix.sub_mulVec, Matrix.smul_mulVec, Matrix.one_mulVec]
  rw [← Matrix.exists_mulVec_eq_zero_iff]
  show (∃ v : n → ℝ, v ≠ 0 ∧ M *ᵥ v = μ • v) ↔ _
  simp only [h, sub_eq_zero]
```

For equal potentials $a$, the determinant is $(a-\mu)^2-t^2=(\mu-(a-t))(\mu-(a+t))$.

```lean
/-- With equal site potentials `a` the tight-binding levels are `a - t` and `a + t`. -/
theorem energyLevels_tightBinding (t a : ℝ) :
    energyLevels (tightBinding t a a) = {a - t, a + t} := by
  ext μ
  have hm : tightBinding t a a - μ • (1 : Matrix (Fin 2) (Fin 2) ℝ)
      = !![a - μ, -t; -t, a - μ] := by
    ext i j
    fin_cases i <;> fin_cases j <;> simp [tightBinding]
  have hd : (tightBinding t a a - μ • (1 : Matrix (Fin 2) (Fin 2) ℝ)).det
      = (μ - (a - t)) * (μ - (a + t)) := by
    rw [hm, Matrix.det_fin_two_of]
    ring
  rw [mem_energyLevels_iff, hd]
  simp only [mul_eq_zero, sub_eq_zero, Set.mem_insert_iff, Set.mem_singleton_iff]
```

For the singlet block, `key` expands the tridiagonal determinant as $a(ab-2c^2)$. With $a=U-\mu$, $b=-\mu$, $c^2=2t^2$ this is $(U-\mu)(\mu^2-U\mu-4t^2)$, and the quadratic has roots $(U\mp R)/2$. The `linear_combination` step checks the factorisation from $(\sqrt2)^2=2$ and $R^2=U^2+16t^2$.

```lean
/-- The singlet levels are `U` and `(U ∓ √(U² + 16 t²)) / 2`. -/
theorem energyLevels_singletBlock (t U : ℝ) :
    energyLevels (singletBlock t U) =
      {(U - Real.sqrt (U ^ 2 + 16 * t ^ 2)) / 2, U,
        (U + Real.sqrt (U ^ 2 + 16 * t ^ 2)) / 2} := by
  ext μ
  have hs : Real.sqrt 2 ^ 2 = 2 := Real.sq_sqrt (by norm_num)
  have hR : Real.sqrt (U ^ 2 + 16 * t ^ 2) ^ 2 = U ^ 2 + 16 * t ^ 2 :=
    Real.sq_sqrt (by positivity)
  have key : ∀ a b c : ℝ,
      Matrix.det !![a, c, 0; c, b, c; 0, c, a] = a * (a * b - 2 * c ^ 2) := by
    intro a b c
    rw [Matrix.det_fin_three]
    simp
    ring
  have hm : singletBlock t U - μ • (1 : Matrix (Fin 3) (Fin 3) ℝ)
      = !![U - μ, -(Real.sqrt 2 * t), 0;
           -(Real.sqrt 2 * t), -μ, -(Real.sqrt 2 * t);
           0, -(Real.sqrt 2 * t), U - μ] := by
    ext i j
    fin_cases i <;> fin_cases j <;> simp [singletBlock]
  -- the secular determinant is `(U - μ) (μ² - U μ - 4 t²)`, fully factorised
  have hd : (singletBlock t U - μ • (1 : Matrix (Fin 3) (Fin 3) ℝ)).det
      = -((μ - (U - Real.sqrt (U ^ 2 + 16 * t ^ 2)) / 2) *
          ((μ - U) * (μ - (U + Real.sqrt (U ^ 2 + 16 * t ^ 2)) / 2))) := by
    rw [hm, key]
    linear_combination (U - μ) * (-2 * t ^ 2) * hs + (U - μ) / 4 * hR
  rw [mem_energyLevels_iff, hd]
  simp only [neg_eq_zero, mul_eq_zero, sub_eq_zero, Set.mem_insert_iff, Set.mem_singleton_iff]
```

For $t\ge0$ the order is $a-t\le a+t$.

```lean
/-- For `t ≥ 0` and equal site potentials `a`, the lowest tight-binding level is `a - t` and the
highest is `a + t`. -/
theorem tightBinding_extremes {t : ℝ} (ht : 0 ≤ t) (a : ℝ) :
    IsLeast (energyLevels (tightBinding t a a)) (a - t) ∧
      IsGreatest (energyLevels (tightBinding t a a)) (a + t) := by
  rw [energyLevels_tightBinding]
  refine ⟨⟨by simp, ?_⟩, ⟨by simp, ?_⟩⟩
  · intro x hx
    simp only [Set.mem_insert_iff, Set.mem_singleton_iff] at hx
    rcases hx with h | h <;> linarith
  · intro x hx
    simp only [Set.mem_insert_iff, Set.mem_singleton_iff] at hx
    rcases hx with h | h <;> linarith
```

Since $U^2\le R^2$, one has $-R\le U\le R$, so $(U-R)/2\le U$ and $(U-R)/2\le(U+R)/2$.

```lean
/-- The lowest singlet level is `(U - √(U² + 16 t²)) / 2`. -/
theorem singletBlock_lowest (t U : ℝ) :
    IsLeast (energyLevels (singletBlock t U)) ((U - Real.sqrt (U ^ 2 + 16 * t ^ 2)) / 2) := by
  rw [energyLevels_singletBlock]
  have habs : |U| ≤ Real.sqrt (U ^ 2 + 16 * t ^ 2) :=
    Real.abs_le_sqrt (by nlinarith [sq_nonneg t])
  obtain ⟨hlo, hhi⟩ := abs_le.mp habs
  refine ⟨by simp, ?_⟩
  intro x hx
  simp only [Set.mem_insert_iff, Set.mem_singleton_iff] at hx
  rcases hx with h | h | h <;> linarith
```

## The density and its inversion

In components the singlet equation reads
$$U\psi_0-\sqrt2\,t\psi_1=E\psi_0,\quad -\sqrt2\,t(\psi_0+\psi_2)=E\psi_1,\quad U\psi_2-\sqrt2\,t\psi_1=E\psi_2 .$$

```lean
/-- The singlet eigenvalue equation written out for the three amplitudes. -/
theorem singletBlock_eigen_iff (t U E : ℝ) (ψ : Fin 3 → ℝ) :
    singletBlock t U *ᵥ ψ = E • ψ ↔
      U * ψ 0 - Real.sqrt 2 * t * ψ 1 = E * ψ 0 ∧
      -(Real.sqrt 2 * t * (ψ 0 + ψ 2)) = E * ψ 1 ∧
      U * ψ 2 - Real.sqrt 2 * t * ψ 1 = E * ψ 2 := by
  have e0 : (singletBlock t U *ᵥ ψ) 0 = U * ψ 0 - Real.sqrt 2 * t * ψ 1 := by
    simp only [Matrix.mulVec, dotProduct, Fin.sum_univ_three]
    simp [singletBlock]
    ring
  have e1 : (singletBlock t U *ᵥ ψ) 1 = -(Real.sqrt 2 * t * (ψ 0 + ψ 2)) := by
    simp only [Matrix.mulVec, dotProduct, Fin.sum_univ_three]
    simp [singletBlock]
    ring
  have e2 : (singletBlock t U *ᵥ ψ) 2 = U * ψ 2 - Real.sqrt 2 * t * ψ 1 := by
    simp only [Matrix.mulVec, dotProduct, Fin.sum_univ_three]
    simp [singletBlock]
    ring
  constructor
  · intro h
    exact ⟨e0.symm.trans (congrFun h 0), e1.symm.trans (congrFun h 1),
      e2.symm.trans (congrFun h 2)⟩
  · rintro ⟨h0, h1, h2⟩
    funext i
    fin_cases i
    · exact e0.trans h0
    · exact e1.trans h1
    · exact e2.trans h2
```

The orbital equation reads $v_1\varphi_0-t\varphi_1=\varepsilon\varphi_0$ and $v_2\varphi_1-t\varphi_0=\varepsilon\varphi_1$.

```lean
/-- The tight-binding eigenvalue equation written out for the two site amplitudes. -/
theorem tightBinding_eigen_iff (t v₁ v₂ ε : ℝ) (φ : Fin 2 → ℝ) :
    tightBinding t v₁ v₂ *ᵥ φ = ε • φ ↔
      v₁ * φ 0 - t * φ 1 = ε * φ 0 ∧ v₂ * φ 1 - t * φ 0 = ε * φ 1 := by
  have e0 : (tightBinding t v₁ v₂ *ᵥ φ) 0 = v₁ * φ 0 - t * φ 1 := by
    simp only [Matrix.mulVec, dotProduct, Fin.sum_univ_two]
    simp [tightBinding]
    ring
  have e1 : (tightBinding t v₁ v₂ *ᵥ φ) 1 = v₂ * φ 1 - t * φ 0 := by
    simp only [Matrix.mulVec, dotProduct, Fin.sum_univ_two]
    simp [tightBinding]
    ring
  constructor
  · intro h
    exact ⟨e0.symm.trans (congrFun h 0), e1.symm.trans (congrFun h 1)⟩
  · rintro ⟨h0, h1⟩
    funext i
    fin_cases i
    · exact e0.trans h0
    · exact e1.trans h1
```

The first singlet equation minus the third gives $(U-E_2)(\psi_0-\psi_2)=0$, which is `hodd`. For $t\neq0$, $R>-U$, so $E_2=(U-R)/2<U$ and $\psi_0=\psi_2$. Normalisation becomes $2\psi_0^2+\psi_1^2=1$, hence $n_1=n_2=1$. The value of $E_2$ comes from uniqueness of the least element, `h₂.unique`.

```lean
/-- For `t ≠ 0` a normalised singlet state of lowest energy has one electron on each site. -/
theorem groundState_density {t U E₂ : ℝ} {ψ : Fin 3 → ℝ} (ht : t ≠ 0)
    (h₂ : IsLeast (energyLevels (singletBlock t U)) E₂)
    (hψ : singletBlock t U *ᵥ ψ = E₂ • ψ) (hn : ψ ⬝ᵥ ψ = 1) :
    singletDensity ψ = ![1, 1] := by
  have hE : E₂ = (U - Real.sqrt (U ^ 2 + 16 * t ^ 2)) / 2 :=
    h₂.unique (singletBlock_lowest t U)
  have ht2 : 0 < t ^ 2 := by positivity
  have hR : -U < Real.sqrt (U ^ 2 + 16 * t ^ 2) := Real.lt_sqrt_of_sq_lt (by nlinarith)
  have hlt : E₂ < U := by linarith
  obtain ⟨e0, _, e2⟩ := (singletBlock_eigen_iff t U E₂ ψ).mp hψ
  -- the odd ionic component has energy `U`, above `E₂`, so it is absent
  have hodd : (U - E₂) * (ψ 0 - ψ 2) = 0 := by linear_combination e0 - e2
  have h02 : ψ 0 = ψ 2 :=
    sub_eq_zero.mp ((mul_eq_zero.mp hodd).resolve_left (sub_pos.mpr hlt).ne')
  have hn' : ψ 0 * ψ 0 + ψ 1 * ψ 1 + ψ 2 * ψ 2 = 1 := by
    simpa only [dotProduct, Fin.sum_univ_three] using hn
  have n0 : 2 * ψ 0 ^ 2 + ψ 1 ^ 2 = 1 := by linear_combination hn' + (ψ 0 + ψ 2) * h02
  have n1 : ψ 1 ^ 2 + 2 * ψ 2 ^ 2 = 1 := by linear_combination hn' - (ψ 0 + ψ 2) * h02
  unfold singletDensity
  rw [n0, n1]
```

Density $(1,1)$ means $\varphi_0^2=\varphi_1^2=\tfrac12$. Multiplying the orbital equations by $\varphi_0$ and $\varphi_1$ gives
$$(v_1-\varepsilon_H)\varphi_0^2=t\varphi_0\varphi_1=(v_2-\varepsilon_H)\varphi_1^2,$$
so $v_1=v_2$, as `hv` records. The levels are then $v_1\mp t$, and the common shift cancels in the gap.

```lean
/-- A Kohn-Sham system with one electron on each site has equal site potentials and, for
`t ≥ 0`, HOMO-LUMO gap `2 t`. -/
theorem kohnSham_gap {t v₁ v₂ εH εL : ℝ} {φ : Fin 2 → ℝ} (ht : 0 ≤ t)
    (h : IsKohnShamSystem t v₁ v₂ ![1, 1] φ εH εL) :
    v₁ = v₂ ∧ εL - εH = 2 * t := by
  have d0 : 2 * φ 0 ^ 2 = 1 := by simpa [orbitalDensity] using congrFun h.density 0
  have d1 : 2 * φ 1 ^ 2 = 1 := by simpa [orbitalDensity] using congrFun h.density 1
  obtain ⟨e0, e1⟩ := (tightBinding_eigen_iff t v₁ v₂ εH φ).mp h.orbital
  -- inversion: `(v₁ - ε) φ₁² = t φ₁ φ₂ = (v₂ - ε) φ₂²`
  have hv : v₁ = v₂ := by
    linear_combination 2 * φ 0 * e0 - 2 * φ 1 * e1 - (v₁ - εH) * d0 + (v₂ - εH) * d1
  have hH := h.homo
  have hL := h.lumo
  rw [← hv] at hH hL
  have eH : εH = v₁ - t := hH.unique (tightBinding_extremes ht v₁).1
  have eL : εL = v₁ + t := hL.unique (tightBinding_extremes ht v₁).2
  exact ⟨hv, by linarith⟩
```

## The two gaps

The one- and three-electron blocks are the tight-binding matrix with $a=0$ and $a=U$, so $E_1=-t$ and $E_3=U-t$, and
$$E_1+E_3-2E_2=-t+(U-t)-(U-R)=R-2t.$$
This exceeds $2t$ exactly when $R>4t$. For $U\neq0$, $R^2>16t^2$ gives it; for $U=0$, $R\le4t$ excludes it.

In the statement, `h₁`, `h₂`, `h₃` fix the three lowest levels, `hψ` and `hn` make $\psi$ a normalised singlet state of energy $E_2$, and `hKS` says that `v₁`, `v₂`, `φ` reproduce its density. The conclusion has three parts: the value of the fundamental gap, the value $2t$ of `εL - εH`, and the equivalence with `U ≠ 0`, which includes attractive $U$. The Kohn-Sham system is assumed, not constructed, for general $t$ and $U$; unequal external site energies and larger lattices are not covered. Taking $t>0$ is a sign convention: for $t<0$ the lowest levels are $E_1=t$ and $E_3=U+t$, and the fundamental gap is $R+2t=R-2|t|$, the same as for hopping $|t|$.

```lean
/-- For `t > 0` the fundamental gap `E₁ + E₃ - 2 E₂` equals `√(U² + 16 t²) - 2 t`, a Kohn-Sham
system with the density of the lowest singlet state has gap `2 t`, and the fundamental gap is
strictly larger exactly when `U ≠ 0`. -/
theorem fundamental_gap_vs_kohnSham_gap {t U E₁ E₂ E₃ v₁ v₂ εH εL : ℝ}
    {ψ : Fin 3 → ℝ} {φ : Fin 2 → ℝ} (ht : 0 < t)
    (h₁ : IsLeast (energyLevels (oneElectronBlock t)) E₁)
    (h₂ : IsLeast (energyLevels (singletBlock t U)) E₂)
    (h₃ : IsLeast (energyLevels (threeElectronBlock t U)) E₃)
    (hψ : singletBlock t U *ᵥ ψ = E₂ • ψ) (hn : ψ ⬝ᵥ ψ = 1)
    (hKS : IsKohnShamSystem t v₁ v₂ (singletDensity ψ) φ εH εL) :
    E₁ + E₃ - 2 * E₂ = Real.sqrt (U ^ 2 + 16 * t ^ 2) - 2 * t ∧
      εL - εH = 2 * t ∧
      (εL - εH < E₁ + E₃ - 2 * E₂ ↔ U ≠ 0) := by
  have e₁ : E₁ = 0 - t := h₁.unique (tightBinding_extremes ht.le 0).1
  have e₂ : E₂ = (U - Real.sqrt (U ^ 2 + 16 * t ^ 2)) / 2 :=
    h₂.unique (singletBlock_lowest t U)
  have e₃ : E₃ = U - t := h₃.unique (tightBinding_extremes ht.le U).1
  rw [groundState_density ht.ne' h₂ hψ hn] at hKS
  have hgap : εL - εH = 2 * t := (kohnSham_gap ht.le hKS).2
  refine ⟨by linarith, hgap, ?_, ?_⟩
  · -- without interaction the square root is at most `4 t`
    intro hlt hU
    have hle : Real.sqrt (U ^ 2 + 16 * t ^ 2) ≤ 4 * t :=
      Real.sqrt_le_iff.mpr ⟨by linarith, by rw [hU]; nlinarith⟩
    linarith
  · intro hU
    have hU2 : 0 < U ^ 2 := by positivity
    have hlt : 4 * t < Real.sqrt (U ^ 2 + 16 * t ^ 2) := Real.lt_sqrt_of_sq_lt (by nlinarith)
    linarith
```

For $t,U>0$, $U^2<U^2+16t^2<(U+4t)^2$, where the second step uses $8Ut>0$. Hence $U<R<U+4t$, and the gap lies strictly between $U-2t$ and $U+2t$.

```lean
/-- For `t, U > 0` the fundamental gap lies strictly between `U - 2 t` and `U + 2 t`. -/
theorem fundamental_gap_bounds {t U E₁ E₂ E₃ : ℝ} (ht : 0 < t) (hU : 0 < U)
    (h₁ : IsLeast (energyLevels (oneElectronBlock t)) E₁)
    (h₂ : IsLeast (energyLevels (singletBlock t U)) E₂)
    (h₃ : IsLeast (energyLevels (threeElectronBlock t U)) E₃) :
    U - 2 * t < E₁ + E₃ - 2 * E₂ ∧ E₁ + E₃ - 2 * E₂ < U + 2 * t := by
  have e₁ : E₁ = 0 - t := h₁.unique (tightBinding_extremes ht.le 0).1
  have e₂ : E₂ = (U - Real.sqrt (U ^ 2 + 16 * t ^ 2)) / 2 :=
    h₂.unique (singletBlock_lowest t U)
  have e₃ : E₃ = U - t := h₃.unique (tightBinding_extremes ht.le U).1
  have ht2 : 0 < t ^ 2 := by positivity
  have hlo : U < Real.sqrt (U ^ 2 + 16 * t ^ 2) := Real.lt_sqrt_of_sq_lt (by linarith)
  have hpos : 0 < U + 4 * t := by linarith
  have hhi : Real.sqrt (U ^ 2 + 16 * t ^ 2) < U + 4 * t :=
    (Real.sqrt_lt' hpos).mpr (by nlinarith [mul_pos ht hU])
  constructor <;> linarith
```

## An explicit case

At $t=1$, $U=3$ one has $R=5$, so $E_1=-1$, $E_2=-1$, $E_3=2$. The state $(1,2\sqrt2,1)/\sqrt{10}$ has norm squared $(1+8+1)/10=1$. Before normalisation its outer rows give $3-4=-1$ and its middle row $-2\sqrt2$, so its energy is $-1$.

```lean
/-- The singlet state with amplitudes `(1, 2√2, 1) / √10`. -/
def witnessState : Fin 3 → ℝ :=
  ![Real.sqrt 10 / 10, Real.sqrt 2 * Real.sqrt 10 / 5, Real.sqrt 10 / 10]
```

With zero potentials the bonding orbital has energy $-1$, norm one and density $(1,1)$.

```lean
/-- The bonding orbital `(1, 1) / √2`. -/
def bondingOrbital : Fin 2 → ℝ :=
  ![Real.sqrt 2 / 2, Real.sqrt 2 / 2]
```

These data satisfy every assumption of `fundamental_gap_vs_kohnSham_gap`, with fundamental gap $-1+2+2=3$ against Kohn-Sham gap $1-(-1)=2$.

```lean
/-- At `t = 1`, `U = 3` the lowest levels are `E₁ = -1`, `E₂ = -1`, `E₃ = 2`, `witnessState` is a
normalised state of energy `E₂`, and zero potentials with the bonding orbital form a Kohn-Sham
system for its density with levels `-1` and `1`. -/
theorem fundamental_gap_witness :
    IsLeast (energyLevels (oneElectronBlock 1)) (-1) ∧
      IsLeast (energyLevels (singletBlock 1 3)) (-1) ∧
      IsLeast (energyLevels (threeElectronBlock 1 3)) 2 ∧
      singletBlock 1 3 *ᵥ witnessState = (-1 : ℝ) • witnessState ∧
      witnessState ⬝ᵥ witnessState = 1 ∧
      IsKohnShamSystem 1 0 0 (singletDensity witnessState) bondingOrbital (-1) 1 := by
  have hs : Real.sqrt 2 ^ 2 = 2 := Real.sq_sqrt (by norm_num)
  have hr : Real.sqrt 10 ^ 2 = 10 := Real.sq_sqrt (by norm_num)
  have p0 : witnessState 0 = Real.sqrt 10 / 10 := by simp [witnessState]
  have p1 : witnessState 1 = Real.sqrt 2 * Real.sqrt 10 / 5 := by simp [witnessState]
  have p2 : witnessState 2 = Real.sqrt 10 / 10 := by simp [witnessState]
  have q0 : bondingOrbital 0 = Real.sqrt 2 / 2 := by simp [bondingOrbital]
  have q1 : bondingOrbital 1 = Real.sqrt 2 / 2 := by simp [bondingOrbital]
  have hR : Real.sqrt ((3 : ℝ) ^ 2 + 16 * 1 ^ 2) = 5 := by
    rw [show (3 : ℝ) ^ 2 + 16 * 1 ^ 2 = 5 ^ 2 by norm_num]
    exact Real.sqrt_sq (by norm_num)
  have h0 := tightBinding_extremes (show (0 : ℝ) ≤ 1 by norm_num) 0
  rw [zero_sub, zero_add] at h0
  have h2 := singletBlock_lowest 1 3
  rw [hR, show ((3 : ℝ) - 5) / 2 = -1 by norm_num] at h2
  have h3 := (tightBinding_extremes (show (0 : ℝ) ≤ 1 by norm_num) 3).1
  rw [show (3 : ℝ) - 1 = 2 by norm_num] at h3
  have hψ : singletBlock 1 3 *ᵥ witnessState = (-1 : ℝ) • witnessState := by
    rw [singletBlock_eigen_iff, p0, p1, p2]
    refine ⟨?_, ?_, ?_⟩
    · linear_combination (-(Real.sqrt 10 / 5)) * hs
    · ring
    · linear_combination (-(Real.sqrt 10 / 5)) * hs
  have hn : witnessState ⬝ᵥ witnessState = 1 := by
    simp only [dotProduct, Fin.sum_univ_three, p0, p1, p2]
    linear_combination (Real.sqrt 10 ^ 2 / 25) * hs + (1 / 10) * hr
  refine ⟨h0.1, h2, h3, hψ, hn, h0.1, h0.2, ?_, ?_, ?_⟩
  · rw [tightBinding_eigen_iff, q0, q1]
    constructor <;> ring
  · simp only [dotProduct, Fin.sum_univ_two, q0, q1]
    linear_combination (1 / 2) * hs
  · have d0 : 2 * bondingOrbital 0 ^ 2 = 1 := by
      rw [q0]
      linear_combination (1 / 2) * hs
    have d1 : 2 * bondingOrbital 1 ^ 2 = 1 := by
      rw [q1]
      linear_combination (1 / 2) * hs
    rw [groundState_density one_ne_zero h2 hψ hn]
    unfold orbitalDensity
    rw [d0, d1]

end

end HubbardDimerGap
```

```lean
#print axioms HubbardDimerGap.fundamental_gap_vs_kohnSham_gap
#print axioms HubbardDimerGap.fundamental_gap_bounds
```

```
'HubbardDimerGap.fundamental_gap_vs_kohnSham_gap' depends on axioms: [propext, Classical.choice, Quot.sound]
'HubbardDimerGap.fundamental_gap_bounds' depends on axioms: [propext, Classical.choice, Quot.sound]
```
